import Mathlib

/-!
# Gap under an elastic plate held off a wafer by a particle

A uniform pressure P presses a thin, isotropic, linearly elastic (Kirchhoff) plate of bending stiffness Ds onto a rigid, flat wafer. A trapped particle, treated as a point support, pushes up with force Q; beyond radius b the plate lies flat. At distance r from the particle, force balance with finite central height and zero height and slope at b gives the gap

Q/(16π·Ds)·(b² − r² + 2r²·ln(r/b)) − P·(b² − r²)²/(64·Ds).

A vanishing radial bending moment at b requires Q = πPb²/2; Wc is the gap for this force. The stiffness is Ds = E′h³/12, with thickness h and plate modulus E′ = Gs + 9·Bs·Gs/(3Bs + 4Gs), where Bs is the bulk modulus and Gs the shear modulus. These formulas are taken as premises, and r, b, P, Q, Ds, Bs and Gs are positive.
-/

open Real

namespace GapUnderAnElasticPlateHeld

/-- The expression for the gap is zero at r = b, for any positive support force Q. -/
theorem gap_vanishes_at_contact_radius (b P Ds Q : ℝ) (hb : 0 < b) (hP : 0 < P) (hDs : 0 < Ds) (hQ : 0 < Q) :
    Q / (16 * π * Ds) * (b ^ 2 - b ^ 2 + 2 * b ^ 2 * log (b / b)) - P * (b ^ 2 - b ^ 2) ^ 2 / (64 * Ds) = 0 := by
  norm_num

/-- When the particle exerts the force πPb²/2, half the pressure load on the disc of radius b, the gap is Wc = Pb⁴/(64·Ds)·(1 − ρ⁴ + 4ρ²·ln ρ), where ρ = r/b. -/
theorem gap_profile_when_particle_carries_half_the_load (r b P Ds Wc : ℝ) (hr : 0 < r) (hb : 0 < b) (hP : 0 < P) (hDs : 0 < Ds)
    (eWc : Wc = π * P * b ^ 2 / 2 / (16 * π * Ds) * (b ^ 2 - r ^ 2 + 2 * r ^ 2 * log (r / b)) - P * (b ^ 2 - r ^ 2) ^ 2 / (64 * Ds)) :
    Wc = P * b ^ 4 / (64 * Ds) * (1 - (r / b) ^ 4 + 4 * (r / b) ^ 2 * log (r / b)) := by
  subst eWc
  field_simp
  ring

/-- At fixed bulk modulus Bs, the derivative of the plate modulus E′ with respect to the shear modulus Gs is 1 + 27Bs²/(3Bs + 4Gs)². -/
theorem derivative_of_plate_modulus_wrt_shear_modulus (Bs Gs : ℝ) (hBs : 0 < Bs) (hGs : 0 < Gs) :
    deriv (fun Gs ↦ Gs + 9 * Bs * Gs / (3 * Bs + 4 * Gs)) Gs = 1 + 27 * Bs ^ 2 / (3 * Bs + 4 * Gs) ^ 2 := by
  have hder : HasDerivAt (fun Gs ↦ Gs + 9 * Bs * Gs / (3 * Bs + 4 * Gs)) _ Gs :=
    (hasDerivAt_id' _).fun_add (((hasDerivAt_id' _).const_mul (9 * Bs)).fun_div (((hasDerivAt_id' _).const_mul 4).const_add (3 * Bs)) (by positivity))
  rw [hder.deriv]
  ring

end GapUnderAnElasticPlateHeld
